import Mathlib

/-!
# Random phase errors in an optical phased array: main-lobe loss and power fluctuations at a null

A linear array of n equal, isotropic, uncoupled, equally spaced emitters has independent Gaussian phase errors φ with zero mean and variance s². The symbol y stands for exp(−s²); the theorems treat y and n as positive reals. The far-field power P is relative to the error-free peak, and ⟨·⟩ averages over arrays.

The following averages are taken as given. The mean scattered floor is F = (1 − y)/n, and the mean main-lobe power is y + F. Each phasor's fluctuation ξ = exp(iφ) − √y has ⟨|ξ|²⟩ = 1 − y, ⟨ξ²⟩ = −y(1 − y) and ⟨|ξ|⁴⟩ = (1 − y)²(1 + 2y). At the m-th null of the error-free pattern, with 0 < m < n/2, ⟨P²⟩ = 2F² + (⟨|ξ|⁴⟩ − 2⟨|ξ|²⟩² − |⟨ξ²⟩|²)/n³. The theorems are algebraic steps using these expressions.
-/

open Real

namespace RandomPhaseErrorsInAnOptical

/-- The mean power lost from the steering direction, 1 − (y + (1 − y)/n), equals n − 1 times the mean floor (1 − y)/n. -/
theorem main_lobe_loss_eq_n_sub_one_times_floor (y n : ℝ) (hy : 0 < y) (hn : 0 < n) :
    1 - (y + (1 - y) / n) = (n - 1) * (1 - y) / n := by
  field_simp
  ring

/-- With the given moments of ξ inserted, the numerator ⟨|ξ|⁴⟩ − 2⟨|ξ|²⟩² − |⟨ξ²⟩|² of the correction to the mean squared power at a null simplifies to −(1 − y)⁴. -/
theorem null_power_second_moment_correction_numerator (y : ℝ) (hy : 0 < y) :
    (1 - y) ^ 2 * (1 + 2 * y) - 2 * (1 - y) ^ 2 - y ^ 2 * (1 - y) ^ 2 = -(1 - y) ^ 4 := by
  ring

end RandomPhaseErrorsInAnOptical
